import Mathlib

/-!
# Internal parameters of a FinFET from terminal readings, and their sensitivities

A symmetric FinFET in saturation is modelled as linear and quasi-static, without gate leakage or body coupling. Source and drain each have series resistance xR/2 and bias-independent gate fringe capacitance xC/2; xC is the off-state gate capacitance. The channel capacitance yC adds on the source side only. The terminal transconductance is xG, the terminal output conductance xD, the extrapolated transit frequency xf. The internal transconductance yg and output conductance yd appear at the terminals divided by 1+yg·xR/2+yd·xR.

Define us = xG·xR/2, ws = xD·xR, Ds = 1−us−ws and pp = 2π·xf·xC/xG, the fringe fraction of the delay 1/(2π·xf). The inferred values yg = xG/Ds, yd = xD/Ds and yC = xG·(1−pp)/(2π·xf·(1−us)) are premises; yf = yg/(2π·yC) is the intrinsic transit frequency. The sensitivity of y to x is (x/y)·∂y/∂x, with the other inputs among xf, xC, xG, xD, xR fixed. Inputs are positive and denominators nonzero.
-/

open Real

namespace InternalParametersOfAFinfetFrom

/-- The inferred internal transconductance yg, divided by the series-resistance factor 1 + yg·xR/2 + yd·xR, gives back the terminal transconductance xG. -/
theorem inferred_conductances_reproduce_terminal_transconductance (xG xD xR us ws Ds yd yg : ℝ) (hxG : 0 < xG) (hxD : 0 < xD) (hxR : 0 < xR) (hne : Ds ≠ 0)
    (hne1 : 1 + yg * xR / 2 + yd * xR ≠ 0) (eus : us = xG * xR / 2) (ews : ws = xD * xR)
    (eDs : Ds = 1 - us - ws) (eyd : yd = xD / Ds) (eyg : yg = xG / Ds) :
    yg / (1 + yg * xR / 2 + yd * xR) = xG := by
  subst eyg eyd eDs ews eus
  grind

/-- The inferred internal output conductance yd, divided by the series-resistance factor 1 + yg·xR/2 + yd·xR, gives back the terminal output conductance xD. -/
theorem inferred_conductances_reproduce_terminal_output_conductance (xG xD xR us ws Ds yd yg : ℝ) (hxG : 0 < xG) (hxD : 0 < xD) (hxR : 0 < xR) (hne : Ds ≠ 0)
    (hne1 : 1 + yg * xR / 2 + yd * xR ≠ 0) (eus : us = xG * xR / 2) (ews : ws = xD * xR)
    (eDs : Ds = 1 - us - ws) (eyd : yd = xD / Ds) (eyg : yg = xG / Ds) :
    yd / (1 + yg * xR / 2 + yd * xR) = xD := by
  subst eyg eyd eDs ews eus
  grind

/-- With the inferred transconductance and channel capacitance, the intrinsic transit frequency equals the extrapolated transit frequency xf times (1 − us)/((1 − pp)·Ds). -/
theorem intrinsic_transit_frequency_from_extrapolated_transit_frequency (xf xC xG xD xR us ws Ds pp yC yg yf : ℝ) (hxf : 0 < xf) (hxC : 0 < xC) (hxG : 0 < xG)
    (hxD : 0 < xD) (hxR : 0 < xR) (hne : 1 - us ≠ 0) (hne1 : Ds ≠ 0) (hne2 : 2 * π * yC ≠ 0)
    (hne3 : (1 - pp) * Ds ≠ 0) (eus : us = xG * xR / 2) (ews : ws = xD * xR)
    (eDs : Ds = 1 - us - ws) (epp : pp = 2 * π * xf * xC / xG)
    (eyC : yC = xG / (2 * π * xf) * (1 - pp) / (1 - us)) (eyg : yg = xG / Ds)
    (eyf : yf = yg / (2 * π * yC)) :
    yf = xf * (1 - us) / ((1 - pp) * Ds) := by
  subst eyf eyg eyC epp eDs ews eus
  field_simp

/-- The sensitivity of the inferred internal transconductance to the terminal transconductance is (1 − ws)/Ds. -/
theorem internal_transconductance_sensitivity_to_terminal_transconductance (xG xD xR us ws Ds yg : ℝ) (hxG : 0 < xG) (hxD : 0 < xD) (hxR : 0 < xR) (hne : Ds ≠ 0)
    (hne1 : yg ≠ 0) (hne2 : 1 - xG * xR / 2 - xD * xR ≠ 0) (eus : us = xG * xR / 2)
    (ews : ws = xD * xR) (eDs : Ds = 1 - us - ws) (eyg : yg = xG / Ds) :
    xG * deriv (fun xG ↦ xG / (1 - xG * xR / 2 - xD * xR)) xG / yg = (1 - ws) / Ds := by
  subst eyg eDs ews eus
  have hder : HasDerivAt (fun xG ↦ xG / (1 - xG * xR / 2 - xD * xR)) _ xG :=
    (hasDerivAt_id' _).fun_div (((((hasDerivAt_id' _).mul_const xR).div_const 2).const_sub 1).sub_const (xD * xR)) hne2
  rw [hder.deriv]
  field_simp
  ring

/-- The sensitivity of the inferred internal transconductance to the terminal output conductance is ws/Ds. -/
theorem internal_transconductance_sensitivity_to_terminal_output_conductance (xG xD xR us ws Ds yg : ℝ) (hxG : 0 < xG) (hxD : 0 < xD) (hxR : 0 < xR) (hne : Ds ≠ 0)
    (hne1 : yg ≠ 0) (hne2 : 1 - xG * xR / 2 - xD * xR ≠ 0) (eus : us = xG * xR / 2)
    (ews : ws = xD * xR) (eDs : Ds = 1 - us - ws) (eyg : yg = xG / Ds) :
    xD * deriv (fun xD ↦ xG / (1 - xG * xR / 2 - xD * xR)) xD / yg = ws / Ds := by
  subst eyg eDs ews eus
  have hder : HasDerivAt (fun xD ↦ xG / (1 - xG * xR / 2 - xD * xR)) _ xD :=
    (hasDerivAt_const _ xG).fun_div (((hasDerivAt_id' _).mul_const xR).const_sub (1 - xG * xR / 2)) hne2
  rw [hder.deriv]
  field_simp
  ring

/-- The sensitivity of the inferred internal transconductance to the total series resistance is (us + ws)/Ds. -/
theorem internal_transconductance_sensitivity_to_series_resistance (xG xD xR us ws Ds yg : ℝ) (hxG : 0 < xG) (hxD : 0 < xD) (hxR : 0 < xR) (hne : Ds ≠ 0)
    (hne1 : yg ≠ 0) (hne2 : 1 - xG * xR / 2 - xD * xR ≠ 0) (eus : us = xG * xR / 2)
    (ews : ws = xD * xR) (eDs : Ds = 1 - us - ws) (eyg : yg = xG / Ds) :
    xR * deriv (fun xR ↦ xG / (1 - xG * xR / 2 - xD * xR)) xR / yg = (us + ws) / Ds := by
  subst eyg eDs ews eus
  have hder : HasDerivAt (fun xR ↦ xG / (1 - xG * xR / 2 - xD * xR)) _ xR :=
    (hasDerivAt_const _ xG).fun_div (((((hasDerivAt_id' _).const_mul xG).div_const 2).const_sub 1).fun_sub ((hasDerivAt_id' _).const_mul xD)) hne2
  rw [hder.deriv]
  field_simp
  ring

/-- The sensitivity of the inferred internal output conductance to the terminal transconductance is us/Ds. -/
theorem internal_output_conductance_sensitivity_to_terminal_transconductance (xG xD xR us ws Ds yd : ℝ) (hxG : 0 < xG) (hxD : 0 < xD) (hxR : 0 < xR) (hne : Ds ≠ 0)
    (hne1 : yd ≠ 0) (hne2 : 1 - xG * xR / 2 - xD * xR ≠ 0) (eus : us = xG * xR / 2)
    (ews : ws = xD * xR) (eDs : Ds = 1 - us - ws) (eyd : yd = xD / Ds) :
    xG * deriv (fun xG ↦ xD / (1 - xG * xR / 2 - xD * xR)) xG / yd = us / Ds := by
  subst eyd eDs ews eus
  have hder : HasDerivAt (fun xG ↦ xD / (1 - xG * xR / 2 - xD * xR)) _ xG :=
    (hasDerivAt_const _ xD).fun_div (((((hasDerivAt_id' _).mul_const xR).div_const 2).const_sub 1).sub_const (xD * xR)) hne2
  rw [hder.deriv]
  field_simp
  ring

/-- The sensitivity of the inferred internal output conductance to the terminal output conductance is (1 − us)/Ds. -/
theorem internal_output_conductance_sensitivity_to_terminal_output_conductance (xG xD xR us ws Ds yd : ℝ) (hxG : 0 < xG) (hxD : 0 < xD) (hxR : 0 < xR) (hne : Ds ≠ 0)
    (hne1 : yd ≠ 0) (hne2 : 1 - xG * xR / 2 - xD * xR ≠ 0) (eus : us = xG * xR / 2)
    (ews : ws = xD * xR) (eDs : Ds = 1 - us - ws) (eyd : yd = xD / Ds) :
    xD * deriv (fun xD ↦ xD / (1 - xG * xR / 2 - xD * xR)) xD / yd = (1 - us) / Ds := by
  subst eyd eDs ews eus
  have hder : HasDerivAt (fun xD ↦ xD / (1 - xG * xR / 2 - xD * xR)) _ xD :=
    (hasDerivAt_id' _).fun_div (((hasDerivAt_id' _).mul_const xR).const_sub (1 - xG * xR / 2)) hne2
  rw [hder.deriv]
  field_simp
  ring

/-- The sensitivity of the inferred internal output conductance to the total series resistance is (us + ws)/Ds. -/
theorem internal_output_conductance_sensitivity_to_series_resistance (xG xD xR us ws Ds yd : ℝ) (hxG : 0 < xG) (hxD : 0 < xD) (hxR : 0 < xR) (hne : Ds ≠ 0)
    (hne1 : yd ≠ 0) (hne2 : 1 - xG * xR / 2 - xD * xR ≠ 0) (eus : us = xG * xR / 2)
    (ews : ws = xD * xR) (eDs : Ds = 1 - us - ws) (eyd : yd = xD / Ds) :
    xR * deriv (fun xR ↦ xD / (1 - xG * xR / 2 - xD * xR)) xR / yd = (us + ws) / Ds := by
  subst eyd eDs ews eus
  have hder : HasDerivAt (fun xR ↦ xD / (1 - xG * xR / 2 - xD * xR)) _ xR :=
    (hasDerivAt_const _ xD).fun_div (((((hasDerivAt_id' _).const_mul xG).div_const 2).const_sub 1).fun_sub ((hasDerivAt_id' _).const_mul xD)) hne2
  rw [hder.deriv]
  field_simp
  ring

/-- The sensitivity of the inferred channel capacitance to the extrapolated transit frequency is −1/(1 − pp). -/
theorem channel_capacitance_sensitivity_to_transit_frequency (xf xC xG xR pp us yC : ℝ) (hxf : 0 < xf) (hxC : 0 < xC) (hxG : 0 < xG) (hxR : 0 < xR)
    (hne : 1 - us ≠ 0) (hne1 : yC ≠ 0) (hne2 : 1 - xG * xR / 2 ≠ 0) (hne3 : 1 - pp ≠ 0)
    (epp : pp = 2 * π * xf * xC / xG) (eus : us = xG * xR / 2)
    (eyC : yC = xG / (2 * π * xf) * (1 - pp) / (1 - us)) :
    xf * deriv (fun xf ↦ xG / (2 * π * xf) * (1 - 2 * π * xf * xC / xG) / (1 - xG * xR / 2)) xf / yC = (-1) / (1 - pp) := by
  subst eyC eus epp
  have hder : HasDerivAt (fun xf ↦ xG / (2 * π * xf) * (1 - 2 * π * xf * xC / xG) / (1 - xG * xR / 2)) _ xf :=
    (((hasDerivAt_const _ xG).fun_div ((hasDerivAt_id' _).const_mul (2 * π)) (by positivity)).fun_mul (((((hasDerivAt_id' _).const_mul (2 * π)).mul_const xC).div_const xG).const_sub 1)).div_const (1 - xG * xR / 2)
  rw [hder.deriv]
  grind

/-- The sensitivity of the inferred channel capacitance to the off-state gate capacitance is −pp/(1 − pp). -/
theorem channel_capacitance_sensitivity_to_off_state_capacitance (xf xC xG xR pp us yC : ℝ) (hxf : 0 < xf) (hxC : 0 < xC) (hxG : 0 < xG) (hxR : 0 < xR)
    (hne : 1 - us ≠ 0) (hne1 : yC ≠ 0) (hne2 : 1 - xG * xR / 2 ≠ 0) (hne3 : 1 - pp ≠ 0)
    (epp : pp = 2 * π * xf * xC / xG) (eus : us = xG * xR / 2)
    (eyC : yC = xG / (2 * π * xf) * (1 - pp) / (1 - us)) :
    xC * deriv (fun xC ↦ xG / (2 * π * xf) * (1 - 2 * π * xf * xC / xG) / (1 - xG * xR / 2)) xC / yC = (-pp) / (1 - pp) := by
  subst eyC eus epp
  have hder : HasDerivAt (fun xC ↦ xG / (2 * π * xf) * (1 - 2 * π * xf * xC / xG) / (1 - xG * xR / 2)) _ xC :=
    (((((hasDerivAt_id' _).const_mul (2 * π * xf)).div_const xG).const_sub 1).const_mul (xG / (2 * π * xf))).div_const (1 - xG * xR / 2)
  rw [hder.deriv]
  grind

/-- The sensitivity of the inferred channel capacitance to the total series resistance is us/(1 − us). -/
theorem channel_capacitance_sensitivity_to_series_resistance (xf xC xG xR us pp yC : ℝ) (hxf : 0 < xf) (hxC : 0 < xC) (hxG : 0 < xG) (hxR : 0 < xR)
    (hne : 1 - us ≠ 0) (hne1 : yC ≠ 0) (hne2 : 1 - xG * xR / 2 ≠ 0) (eus : us = xG * xR / 2)
    (epp : pp = 2 * π * xf * xC / xG) (eyC : yC = xG / (2 * π * xf) * (1 - pp) / (1 - us)) :
    xR * deriv (fun xR ↦ xG / (2 * π * xf) * (1 - 2 * π * xf * xC / xG) / (1 - xG * xR / 2)) xR / yC = us / (1 - us) := by
  subst eyC epp eus
  have hder : HasDerivAt (fun xR ↦ xG / (2 * π * xf) * (1 - 2 * π * xf * xC / xG) / (1 - xG * xR / 2)) _ xR :=
    (hasDerivAt_const _ (xG / (2 * π * xf) * (1 - 2 * π * xf * xC / xG))).fun_div ((((hasDerivAt_id' _).const_mul xG).div_const 2).const_sub 1) hne2
  rw [hder.deriv]
  grind

end InternalParametersOfAFinfetFrom
